import Mathlib

/-!
# Linear stability of a Mott switch with a parallel capacitor

A constant voltage source feeds, through a resistor R_L, a capacitor C parallel to a switch. The switch has uniform temperature th, heat capacity ct and thermal resistance rt to surroundings at temperature t0; its cooling time is τ = rt·ct. Its model resistance is R = rm + dr/(1 + exp((th − tc)/wd)), with high-temperature limit rm, resistance drop dr, transition midpoint tc and width wd. At current ii, its temperature changes at the rate (ii²R − (th − t0)/rt)/ct. The feedback number is a = rt·ii²·dR/dth.

For a steady state with a < −1, define g = τ(1/R + 1/R_L)/C, p = 2|a|R_L/(R + R_L) and q = p − |a| + 1. The linearised charge and energy balances have trace S and determinant D, with τS = p − q − g and τ²D = gq taken as given. All variables in the theorems are positive.
-/

open Real

namespace LinearStabilityOfAMottSwitch

/-- At fixed current ii and for the model resistance, the derivative of the rate of temperature change with respect to the temperature th equals −(1 − a)/τ, where a = rt·ii²·dR/dth and τ = rt·ct. -/
theorem fixed_current_temperature_rate_derivative (th t0 ct rt rm dr tc wd ii : ℝ) (hth : 0 < th) (ht0 : 0 < t0) (hct : 0 < ct)
    (hrt : 0 < rt) (hrm : 0 < rm) (hdr : 0 < dr) (htc : 0 < tc) (hwd : 0 < wd) (hii : 0 < ii) :
    deriv (fun th ↦ (ii ^ 2 * (rm + dr / (1 + exp ((th - tc) / wd))) - (th - t0) / rt) / ct) th = (-(1 - rt * ii ^ 2 * deriv (fun th ↦ rm + dr / (1 + exp ((th - tc) / wd))) th)) / (rt * ct) := by
  have hder1 : HasDerivAt (fun th ↦ (ii ^ 2 * (rm + dr / (1 + exp ((th - tc) / wd))) - (th - t0) / rt) / ct) _ th :=
    (((((hasDerivAt_const _ dr).fun_div ((((hasDerivAt_id' _).sub_const tc).div_const wd).exp.const_add 1) (by positivity)).const_add rm).const_mul (ii ^ 2)).fun_sub (((hasDerivAt_id' _).sub_const t0).div_const rt)).div_const ct
  have hder2 : HasDerivAt (fun th ↦ rm + dr / (1 + exp ((th - tc) / wd))) _ th :=
    ((hasDerivAt_const _ dr).fun_div ((((hasDerivAt_id' _).sub_const tc).div_const wd).exp.const_add 1) (by positivity)).const_add rm
  rw [hder1.deriv, hder2.deriv]
  field_simp
  ring

/-- For positive p, q and g, the expression (p − q − g)² − 4gq, which stands for the scaled discriminant τ²(S² − 4D) of the linearised circuit, factorises as (g − (√p − √q)²)(g − (√p + √q)²). -/
theorem scaled_discriminant_factorises (p q g : ℝ) (hp : 0 < p) (hq : 0 < q) (hg : 0 < g) :
    (p - q - g) ^ 2 - 4 * g * q = (g - (√p - √q) ^ 2) * (g - (√p + √q) ^ 2) := by
  grind

end LinearStabilityOfAMottSwitch
